import Mathlib

/-!
# Langmuir adsorption on an initially clean wall, with and without desorption

An ideal gas at constant pressure and temperature adsorbs on an initially clean wall. Each site holds at most one molecule, and a molecule that strikes an occupied site returns to the gas. The coverage is the fraction of sites occupied.

The molecular mass is mg, the thermal energy k_B·T of the gas is w, the pressure is pr, the sticking probability on an empty site is sS, and the number of sites per unit area is Nm. They give the formation time t_m = Nm·√(2π·mg·w)/(sS·pr). Without desorption, the coverage at time t is 1 − exp(−t/t_m).

With first-order desorption at the constant rate coefficient k_d, x is the time divided by t_m, ka is the product k_d·t_m, and thd is the coverage at x, equal to (1 − exp(−(1 + ka)·x))/(1 + ka).
-/

open Real

namespace LangmuirAdsorptionOnAnInitiallyClean

/-- The formula for the coverage without desorption gives zero at time zero. -/
theorem coverage_without_desorption_at_time_zero (mg w pr sS Nm : ℝ) (hmg : 0 < mg) (hw : 0 < w) (hpr : 0 < pr) (hsS : 0 < sS)
    (hNm : 0 < Nm) :
    1 - exp ((-0) / (Nm * √(2 * π * mg * w) / (sS * pr))) = 0 := by
  norm_num

/-- The derivative of the coverage formula with desorption with respect to the scaled time x equals 1 − (1 + ka)·thd. -/
theorem coverage_with_desorption_satisfies_rate_equation (x ka thd : ℝ) (hx : 0 < x) (hka : 0 < ka)
    (ethd : thd = (1 - exp ((-(1 + ka)) * x)) / (1 + ka)) :
    deriv (fun x ↦ (1 - exp ((-(1 + ka)) * x)) / (1 + ka)) x = 1 - (1 + ka) * thd := by
  subst ethd
  have hder : HasDerivAt (fun x ↦ (1 - exp ((-(1 + ka)) * x)) / (1 + ka)) _ x :=
    (((hasDerivAt_id' _).const_mul (-(1 + ka))).exp.const_sub 1).div_const (1 + ka)
  rw [hder.deriv]
  field_simp
  ring

/-- The formula for the coverage with desorption gives zero at scaled time zero. -/
theorem coverage_with_desorption_at_time_zero (ka : ℝ) (hka : 0 < ka) :
    (1 - exp ((-(1 + ka)) * 0)) / (1 + ka) = 0 := by
  norm_num

end LangmuirAdsorptionOnAnInitiallyClean
